import Mathlib

/-!
# Aspect-ratio lag and synergy in germanium atomic layer etching

Germanium is etched in cycles of a chlorine dose and an ion step, in an open area and in a round hole beside it. The thickness removed per cycle is the sum of a parasitic part, removed by the two steps each alone, and a synergistic part, the excess. The synergistic parts are x0 in the open area and x1 at the hole bottom; the parasitic parts are p0 and p1. Where x1 does not appear, the synergistic part is the same at both places. The fractional loss is 1 minus the ratio of bottom to open-area etch per cycle.

In the transport model, g is the open-area synergy fraction, x0/(x0 + p0), and u = 3sz/(4d), with reaction probability s per chlorine impact on germanium, hole depth z and diameter d. The parasitic part at the bottom is 1/(1 + u) of that in the open area.
-/

open Real

namespace AspectRatioLagAndSynergyIn

/-- With equal synergistic parts at both places, the fractional loss of etch per cycle is 1 minus the open-area synergy fraction, times the fraction of the parasitic part that is missing at the hole bottom. -/
theorem loss_eq_one_sub_synergy_mul_parasitic_deficit (x0 p0 p1 : ℝ) (hx0 : 0 < x0) (hp0 : 0 < p0) (hp1 : 0 < p1) :
    1 - (x0 + p1) / (x0 + p0) = (1 - x0 / (x0 + p0)) * (1 - p1 / p0) := by
  field_simp
  ring

/-- The drop in the synergistic part from open area to hole bottom, divided by the open-area etch per cycle, equals the fractional loss minus the corresponding contribution of the parasitic part. -/
theorem synergistic_loss_eq_total_loss_sub_parasitic_loss (x0 x1 p0 p1 : ℝ) (hx0 : 0 < x0) (hx1 : 0 < x1) (hp0 : 0 < p0) (hp1 : 0 < p1) :
    (x0 - x1) / (x0 + p0) = 1 - (x1 + p1) / (x0 + p0) - (p0 - p1) / (x0 + p0) := by
  field_simp
  ring

/-- The derivative of u/g − ((1 − g)/g²) ln(1 + gu) with respect to u is (1 + u)/(1 + gu). In the transport model this is the ratio of the open-area etch per cycle to that at the hole bottom. -/
theorem deriv_scaled_cycle_count_eq_etch_ratio (u g : ℝ) (hu : 0 < u) (hg : 0 < g) :
    deriv (fun u ↦ u / g - (1 - g) / g ^ 2 * log (1 + g * u)) u = (1 + u) / (1 + g * u) := by
  have hder : HasDerivAt (fun u ↦ u / g - (1 - g) / g ^ 2 * log (1 + g * u)) _ u :=
    ((hasDerivAt_id' _).div_const g).fun_sub (((((hasDerivAt_id' _).const_mul g).const_add 1).log (by positivity)).const_mul ((1 - g) / g ^ 2))
  rw [hder.deriv]
  field_simp
  ring

end AspectRatioLagAndSynergyIn
